import Mathlib

/-!
# Gaussian mismatch and exponential telegraph noise: identities for the failure probability

A transistor fails when its threshold voltage rises by more than a margin x. The rise is the sum G + T of a frozen mismatch G and a telegraph shift T from a filled trap. G is normal with mean zero and standard deviation s, T ≥ 0 is exponential with mean a, and the two are independent. The failure probability is P(x) = P(G + T > x).

The symbol g is a value of the mismatch G. The symbol t is the variable of the two-sided Laplace transform ∫ exp(t·x) P(x) dx, which equals exp(s²t²/2) / (t(1 − a·t)) for 0 < t < 1/a. The symbol w stands for 1/a − t, the distance of t from the pole at 1/a. All variables are real here.
-/

open Real

namespace GaussianMismatchAndExponentialTelegraphNoise

/-- The exponent −g²/(2s²) + g/a equals the constant s²/(2a²) plus the exponent of a normal curve in g with centre s²/a and standard deviation s. -/
theorem mismatch_exponent_complete_square (s a g : ℝ) (hs : 0 < s) (ha : 0 < a) :
    (-g ^ 2) / (2 * s ^ 2) + g / a = s ^ 2 / (2 * a ^ 2) - (g - s ^ 2 / a) ^ 2 / (2 * s ^ 2) := by
  field_simp
  ring

/-- For positive t other than 1/a, the factor 1/(t(1 − a·t)) of the transformed failure probability is the sum of 1/t and 1/(1/a − t). -/
theorem transform_denominator_partial_fractions (a t : ℝ) (ha : 0 < a) (ht : 0 < t) (hne : t * (1 - a * t) ≠ 0) (hne1 : 1 / a - t ≠ 0) :
    1 / (t * (1 - a * t)) = 1 / t + 1 / (1 / a - t) := by
  grind

/-- With t = 1/a − w, the exponent s²t²/2 − x·t of the inversion integral becomes the w-independent part s²/(2a²) − x/a plus s²w²/2 + (x − s²/a)·w. -/
theorem inversion_exponent_in_distance_from_pole (x s a w : ℝ) (hx : 0 < x) (hs : 0 < s) (ha : 0 < a) :
    s ^ 2 * (1 / a - w) ^ 2 / 2 - x * (1 / a - w) = s ^ 2 / (2 * a ^ 2) - x / a + s ^ 2 * w ^ 2 / 2 + (x - s ^ 2 / a) * w := by
  ring

end GaussianMismatchAndExponentialTelegraphNoise
